import Mathlib

/-!
# Edge temperature of a wafer overhanging its cooled clamp

A thin flat wafer of thickness d and constant thermal conductivity k absorbs a uniform heat flux q on its front face. Its back face is cooled with coefficient h up to a straight clamp edge at x = 0; beyond it, the wafer projects uncooled by the length L to a straight rim at x = L. The coordinate x runs outward, at right angles to the rim. The state is steady, the coolant temperature is uniform, the cooled region is treated as infinitely wide, the rim face passes no heat, and radiation is neglected. Temperature rises are thickness averages above the coolant temperature. The spreading length is √(k * d / h). The symbol ep is the relative edge excess: the rise at the rim minus the plateau rise q / h far inside the cooled region, divided by q / h.
-/

open Real

namespace EdgeTemperatureOfAWaferOverhanging

/-- The derivative with respect to x of the temperature profile of the overhang is q(L − x)/(kd). -/
theorem overhang_temperature_slope (x q h k d L : ℝ) (hq : 0 < q) (hh : 0 < h) (hk : 0 < k) (hd : 0 < d) (hL : 0 < L) :
    deriv (fun x ↦ q / h + q * L / √(h * k * d) + q * (L * x - x ^ 2 / 2) / (k * d)) x = q * (L - x) / (k * d) := by
  have hder : HasDerivAt (fun x ↦ q / h + q * L / √(h * k * d) + q * (L * x - x ^ 2 / 2) / (k * d)) _ x :=
    (((((hasDerivAt_id' _).const_mul L).fun_sub (((hasDerivAt_id' _).fun_pow 2).div_const 2)).const_mul q).div_const (k * d)).const_add (q / h + q * L / √(h * k * d))
  rw [hder.deriv]
  ring

/-- At the clamp edge, x = 0, the temperature profiles of the cooled region and of the overhang have the same value. -/
theorem temperature_profiles_agree_at_clamp_edge (q h k d L : ℝ) (hq : 0 < q) (hh : 0 < h) (hk : 0 < k) (hd : 0 < d) (hL : 0 < L) :
    q / h + q * L / √(h * k * d) * exp (0 / √(k * d / h)) = q / h + q * L / √(h * k * d) + q * (L * 0 - 0 ^ 2 / 2) / (k * d) := by
  norm_num

/-- At the rim, x = L, the temperature profile of the overhang takes the value q/h + qL/√(hkd) + qL²/(2kd). -/
theorem overhang_profile_at_rim (q h k d L : ℝ) (hq : 0 < q) (hh : 0 < h) (hk : 0 < k) (hd : 0 < d) (hL : 0 < L) :
    q / h + q * L / √(h * k * d) + q * (L * L - L ^ 2 / 2) / (k * d) = q / h + q * L / √(h * k * d) + q * L ^ 2 / (2 * k * d) := by
  ring

/-- With ℓ the overhang length divided by the spreading length, the value ℓ = √(1 + 2ep) − 1 satisfies the relation ℓ + ℓ²/2 = ep for the relative edge excess. -/
theorem overhang_ratio_for_relative_edge_excess (ep : ℝ) (hep : 0 < ep) :
    √(1 + 2 * ep) - 1 + (√(1 + 2 * ep) - 1) ^ 2 / 2 = ep := by
  grind

end EdgeTemperatureOfAWaferOverhanging
